import Mathlib

/-!
# Retarded strain and permanent fraction in a Burgers model of an imprinted resist

A thermoplastic resist is pressed at constant stress and then released. It is modelled at small strain as a linear Burgers element: a spring, a dashpot and a Kelvin–Voigt element in series. The Kelvin–Voigt element has the modulus E2s and the retardation time taus, so its viscosity is E2s·taus; u is the time since the stress was switched on. Of the total strain just before release, the fraction p remains after full recovery. The ratio of permanent to recoverable strain is therefore p/(1 − p), and m is the factor by which a change of conditions multiplies this ratio.
-/

open Real

namespace RetardedStrainAndPermanentFractionIn

/-- Under constant stress, the retarded strain per unit stress, (1 − exp(−u/taus))/E2s, satisfies the Kelvin–Voigt equation at every time u > 0: the viscous and elastic contributions add up to the applied stress. -/
theorem retarded_strain_satisfies_kelvin_voigt_equation (E2s taus u : ℝ) (hE2s : 0 < E2s) (htaus : 0 < taus) (hu : 0 < u) :
    E2s * taus * deriv (fun u ↦ (1 - exp ((-u) / taus)) / E2s) u + E2s * (1 - exp ((-u) / taus)) / E2s = 1 := by
  have hder : HasDerivAt (fun u ↦ (1 - exp ((-u) / taus)) / E2s) _ u :=
    (((hasDerivAt_id' _).fun_neg.div_const taus).exp.const_sub 1).div_const E2s
  rw [hder.deriv]
  field_simp
  ring

/-- If the ratio of permanent to recoverable strain is multiplied by m, the permanent fraction changes from p to m·p/(1 + (m − 1)·p). -/
theorem permanent_fraction_after_scaling_strain_ratio (p m : ℝ) (hp : 0 < p) (hm : 0 < m) (hne : 1 + m * p / (1 - p) ≠ 0) (hne1 : 1 - p ≠ 0)
    (hne2 : 1 + (m - 1) * p ≠ 0) :
    m * p / (1 - p) / (1 + m * p / (1 - p)) = m * p / (1 + (m - 1) * p) := by
  field_simp
  ring

end RetardedStrainAndPermanentFractionIn
